import Mathlib

/-!
# Hardy's paradox: two algebraic identities for a local model

Alice and Bob each receive one particle of a pair and choose between two measurements, U and D, with outcomes 0 and 1. In a local model each pair is described by a variable λ whose distribution does not depend on the settings, and for given λ the joint probability of two outcomes is the product of Alice's and Bob's probabilities. At a fixed λ, pA and qA are Alice's probabilities of outcome 1 when she measures U and D respectively; pB and qB are the same for Bob. Hardy's probabilities P₁ = P(U_A=1, U_B=1), P₂ = P(D_A=1, U_B=0), P₃ = P(U_A=0, D_B=1) and P₄ = P(D_A=1, D_B=1) are the averages over λ of pA·pB, qA·(1 − pB), (1 − pA)·qB and qA·qB. The identities below are algebraic steps, at fixed λ, towards the inequality P₄ ≤ P₁ + P₂ + P₃.
-/

open Real

namespace HardySParadoxTwoAlgebraicIdentities

/-- For positive pA and pB, with both parties measuring U at fixed λ, the probabilities that both get 1, that Bob gets 0, and that Alice gets 0 while Bob gets 1 add up to one. -/
theorem u_outcome_probabilities_sum_to_one (pA pB : ℝ) (hpA : 0 < pA) (hpB : 0 < pB) :
    pA * pB + (1 - pB) + (1 - pA) * pB = 1 := by
  ring

/-- For positive pA, pB, qA and qB, the sum of the first three Hardy probabilities at fixed λ minus the fourth equals the sum of the first three weighted by 1 − qA·qB, 1 − qB and 1 − qA·pB respectively. -/
theorem hardy_difference_eq_sum_of_three_products (pA pB qA qB : ℝ) (hpA : 0 < pA) (hpB : 0 < pB) (hqA : 0 < qA) (hqB : 0 < qB) :
    pA * pB + qA * (1 - pB) + (1 - pA) * qB - qA * qB = pA * pB * (1 - qA * qB) + qA * (1 - pB) * (1 - qB) + (1 - pA) * qB * (1 - qA * pB) := by
  ring

end HardySParadoxTwoAlgebraicIdentities
